import Mathlib

/-!
# Lithium cell with separately pressed electrodes

A solid electrolyte, clamped in a rigid frame, separates two lithium electrodes, each closed by a piston, at one fixed temperature. The pressures are pL on the left and pR on the right, or p on both sides. The electrodes hold the amounts nL and nR before the amount xi passes from left to right. At the reference pressure p0 lithium has molar volume V0 and chemical potential g0; its isothermal bulk modulus Kb is constant. The electrolyte bends elastically, displacing the volume ce·(pR − pL) toward the left. VR is the volume between the right piston and the position the electrolyte has at equal pressures.

The cell potential is Y = U − TS + the sum of pressure times volume over both pistons, with electrolyte part −ce·(pR − pL)²/2. The emf, right terminal minus left, is −(∂Y/∂xi)/Fs, with Fs the Faraday constant.
-/

open Real

namespace LithiumCellWithSeparatelyPressedElectrodes

/-- The derivative of the cell potential Y with respect to the right pressure pR is VR, the volume between the right piston and the position the electrolyte has at equal pressures. -/
theorem deriv_potential_right_pressure_eq_right_volume (p0 pL pR nL nR xi V0 Kb g0 ce VR : ℝ) (hp0 : 0 < p0) (hpL : 0 < pL) (hpR : 0 < pR)
    (hnL : 0 < nL) (hnR : 0 < nR) (hxi : 0 < xi) (hV0 : 0 < V0) (hKb : 0 < Kb) (hg0 : 0 < g0)
    (hce : 0 < ce) (eVR : VR = (nR + xi) * V0 * exp ((-(pR - p0)) / Kb) - ce * (pR - pL)) :
    deriv (fun pR ↦ (nL - xi) * (g0 + V0 * Kb * (1 - exp ((-(pL - p0)) / Kb))) + (nR + xi) * (g0 + V0 * Kb * (1 - exp ((-(pR - p0)) / Kb))) - ce * (pR - pL) ^ 2 / 2) pR = VR := by
  subst eVR
  have hder : HasDerivAt (fun pR ↦ (nL - xi) * (g0 + V0 * Kb * (1 - exp ((-(pL - p0)) / Kb))) + (nR + xi) * (g0 + V0 * Kb * (1 - exp ((-(pR - p0)) / Kb))) - ce * (pR - pL) ^ 2 / 2) _ pR :=
    ((((((((hasDerivAt_id' _).sub_const p0).fun_neg.div_const Kb).exp.const_sub 1).const_mul (V0 * Kb)).const_add g0).const_mul (nR + xi)).const_add ((nL - xi) * (g0 + V0 * Kb * (1 - exp ((-(pL - p0)) / Kb))))).fun_sub (((((hasDerivAt_id' _).sub_const pL).fun_pow 2).const_mul ce).div_const 2)
  rw [hder.deriv]
  field_simp
  ring

/-- When both lithium electrodes are at the same pressure p, the emf obtained from the cell potential Y is zero. -/
theorem emf_eq_zero_of_equal_pressures (p p0 nL nR xi V0 Kb g0 ce Fs : ℝ) (hp : 0 < p) (hp0 : 0 < p0) (hnL : 0 < nL)
    (hnR : 0 < nR) (hxi : 0 < xi) (hV0 : 0 < V0) (hKb : 0 < Kb) (hg0 : 0 < g0) (hce : 0 < ce)
    (hFs : 0 < Fs) :
    (-deriv (fun xi ↦ (nL - xi) * (g0 + V0 * Kb * (1 - exp ((-(p - p0)) / Kb))) + (nR + xi) * (g0 + V0 * Kb * (1 - exp ((-(p - p0)) / Kb))) - ce * (p - p) ^ 2 / 2) xi) / Fs = 0 := by
  have hder : HasDerivAt (fun xi ↦ (nL - xi) * (g0 + V0 * Kb * (1 - exp ((-(p - p0)) / Kb))) + (nR + xi) * (g0 + V0 * Kb * (1 - exp ((-(p - p0)) / Kb))) - ce * (p - p) ^ 2 / 2) _ xi :=
    ((((hasDerivAt_id' _).const_sub nL).mul_const (g0 + V0 * Kb * (1 - exp ((-(p - p0)) / Kb)))).fun_add (((hasDerivAt_id' _).const_add nR).mul_const (g0 + V0 * Kb * (1 - exp ((-(p - p0)) / Kb))))).sub_const (ce * (p - p) ^ 2 / 2)
  rw [hder.deriv]
  ring

end LithiumCellWithSeparatelyPressedElectrodes
